import Mathlib

/-!
# Light scattering by a small spherical defect in silicon: boundary conditions and contrast factors

A small uncharged sphere of radius a lies in a lossless host, such as silicon, of squared refractive index w. Both media are linear, isotropic and non-magnetic; m2 is the sphere-to-host permittivity ratio, here real and positive. Light of field amplitude E0 in the host is treated electrostatically near the sphere. With r the distance from the centre and th the angle from the polarisation, the potential is −3·E0·r·cos(th)/(m2+2) inside and −E0·r·cos(th) + a³·K·E0·cos(th)/r² outside; K = (m2−1)/(m2+2) is the contrast factor. For an oxide precipitate, v is its squared refractive index. For an absorbing sphere, u and v are instead the real and imaginary parts of its relative permittivity, and K = (u+iv−w)/(u+iv+2w). Finally, z is the argument of the order-one Riccati–Bessel functions ψ and ξ in Mie's electric-dipole wave.
-/

open Real

namespace LightScatteringByASmallSpherical

/-- At the surface r = a, the exterior potential, made of the applied-field and dipole terms, equals the interior potential. -/
theorem potential_continuous_at_surface (th a m2 E0 : ℝ) (hth : 0 < th) (ha : 0 < a) (hm2 : 0 < m2) (hE0 : 0 < E0) :
    (-E0) * a * cos th + a ^ 3 * (m2 - 1) / (m2 + 2) * E0 * cos th / a ^ 2 = (-3) * E0 / (m2 + 2) * a * cos th := by
  field_simp
  ring

/-- At r = a, the radial derivative of the exterior potential equals m2 times −3·E0·cos(th)/(m2+2), the radial slope of the interior potential. This is the continuity condition for the normal electric displacement. -/
theorem normal_displacement_continuous_at_surface (th a m2 E0 : ℝ) (hth : 0 < th) (ha : 0 < a) (hm2 : 0 < m2) (hE0 : 0 < E0) :
    deriv (fun r ↦ (-E0) * r * cos th + a ^ 3 * (m2 - 1) / (m2 + 2) * E0 * cos th / r ^ 2) a = (-m2) * 3 * E0 / (m2 + 2) * cos th := by
  have hder : HasDerivAt (fun r ↦ (-E0) * r * cos th + a ^ 3 * (m2 - 1) / (m2 + 2) * E0 * cos th / r ^ 2) _ a :=
    (((hasDerivAt_id' _).const_mul (-E0)).mul_const (cos th)).fun_add ((hasDerivAt_const _ (a ^ 3 * (m2 - 1) / (m2 + 2) * E0 * cos th)).fun_div ((hasDerivAt_id' _).fun_pow 2) (by positivity))
  rw [hder.deriv]
  field_simp
  ring

/-- For a void, whose permittivity ratio is 1/w, the contrast factor equals −(w−1)/(2w+1). -/
theorem void_contrast_factor (w : ℝ) (hw : 0 < w) :
    (1 / w - 1) / (1 / w + 2) = (-(w - 1)) / (2 * w + 1) := by
  field_simp
  ring

/-- For a transparent oxide precipitate, whose permittivity ratio is v/w, the contrast factor equals −(w−v)/(2w+v). -/
theorem oxide_contrast_factor (v w : ℝ) (hv : 0 < v) (hw : 0 < w) :
    (v / w - 1) / (v / w + 2) = (-(w - v)) / (2 * w + v) := by
  field_simp
  ring

/-- The expression (1−m2)/(2+m2), which is |K| for 0 < m2 < 1, has derivative −3/(2+m2)² with respect to m2. -/
theorem contrast_magnitude_derivative (m2 : ℝ) (hm2 : 0 < m2) :
    deriv (fun m2 ↦ (1 - m2) / (2 + m2)) m2 = (-3) / (2 + m2) ^ 2 := by
  have hder : HasDerivAt (fun m2 ↦ (1 - m2) / (2 + m2)) _ m2 :=
    ((hasDerivAt_id' _).const_sub 1).fun_div ((hasDerivAt_id' _).const_add 2) (by positivity)
  rw [hder.deriv]
  ring

/-- For an absorbing sphere, with D = (u+2w)² + v², the squared contrast |K|² = ((u−w)² + v²)/D minus one equals −3w(2u+w)/D. The imaginary part v of the permittivity cancels from the numerator. -/
theorem absorbing_sphere_squared_contrast_minus_one (v w u : ℝ) (hv : 0 < v) (hw : 0 < w) (hne : (u + 2 * w) ^ 2 + v ^ 2 ≠ 0) :
    ((u - w) ^ 2 + v ^ 2) / ((u + 2 * w) ^ 2 + v ^ 2) - 1 = (-3) * w * (2 * u + w) / ((u + 2 * w) ^ 2 + v ^ 2) := by
  field_simp
  ring

/-- For real z > 0, the Riccati–Bessel function ψ(z) = sin(z)/z − cos(z) has derivative cos(z)/z − sin(z)/z² + sin(z). -/
theorem riccati_bessel_psi_derivative (z : ℝ) (hz : 0 < z) :
    deriv (fun z ↦ sin z / z - cos z) z = cos z / z - sin z / z ^ 2 + sin z := by
  have hder : HasDerivAt (fun z ↦ sin z / z - cos z) _ z :=
    ((hasDerivAt_id' _).sin.fun_div (hasDerivAt_id' _) (by positivity)).fun_sub (hasDerivAt_id' _).cos
  rw [hder.deriv]
  field_simp
  ring

/-- For real z > 0, the function cos(z)/z + sin(z), which is minus the imaginary part of the Riccati–Bessel function ξ(z), has derivative −sin(z)/z − cos(z)/z² + cos(z). -/
theorem riccati_bessel_neg_im_xi_derivative (z : ℝ) (hz : 0 < z) :
    deriv (fun z ↦ cos z / z + sin z) z = (-sin z) / z - cos z / z ^ 2 + cos z := by
  have hder : HasDerivAt (fun z ↦ cos z / z + sin z) _ z :=
    ((hasDerivAt_id' _).cos.fun_div (hasDerivAt_id' _) (by positivity)).fun_add (hasDerivAt_id' _).sin
  rw [hder.deriv]
  field_simp

end LightScatteringByASmallSpherical
